import Mathlib

/-!
# Common potential of shorted films: slope of a current curve and two identities for the current balance

Films in one slurry are shorted, in steady state, without external current or ohmic drop. They share one potential, at which their area-weighted net current densities (anodic positive) sum to zero.

A film at potential x carries net current density p·exp(x/a) − q·exp(−x/b), with positive anodic and cathodic prefactors p, q and positive anodic and cathodic potential scales a, b.

A separate example has two equal-area films with scaled net currents u(u² − 6u + 10), which is not monotonic, and u − 6, where u is a scaled potential.

For two exponential-law films with the same a and b, d > 0 is the difference between their isolated corrosion (zero-current) potentials. The common potential exceeds the lower one by [ab/(a + b)]·ln{[1 + ρ·exp(d/b)]/[1 + ρ·exp(−d/a)]}, where ρ is the ratio of area times corrosion current density, higher-potential film over lower.
-/

open Real

namespace CommonPotentialOfShortedFilmsSlope

/-- At a positive potential x, the derivative of the net current density p·exp(x/a) − q·exp(−x/b) with respect to x is (p/a)·exp(x/a) + (q/b)·exp(−x/b). -/
theorem net_current_density_slope (p q a b x : ℝ) (hp : 0 < p) (hq : 0 < q) (ha : 0 < a) (hb : 0 < b) (hx : 0 < x) :
    deriv (fun x ↦ p * exp (x / a) - q * exp ((-x) / b)) x = p / a * exp (x / a) + q / b * exp ((-x) / b) := by
  have hder : HasDerivAt (fun x ↦ p * exp (x / a) - q * exp ((-x) / b)) _ x :=
    (((hasDerivAt_id' _).div_const a).exp.const_mul p).fun_sub (((hasDerivAt_id' _).fun_neg.div_const b).exp.const_mul q)
  rw [hder.deriv]
  ring

/-- For a positive scaled potential u, the sum of the two scaled net currents u(u² − 6u + 10) and u − 6 factors as (u − 1)(u − 2)(u − 3). -/
theorem nonmonotonic_current_balance_factorization (u : ℝ) (hu : 0 < u) :
    u * (u ^ 2 - 6 * u + 10) + (u - 6) = (u - 1) * (u - 2) * (u - 3) := by
  ring

/-- The expression [ab/(a + b)]·(d/b + d/a), which is the large-ρ form of the shift of the common potential above the lower corrosion potential, equals the difference d between the two corrosion potentials. -/
theorem large_ratio_shift_expression_eq_corrosion_potential_gap (a b d : ℝ) (ha : 0 < a) (hb : 0 < b) (hd : 0 < d) :
    a * b / (a + b) * (d / b + d / a) = d := by
  field_simp

end CommonPotentialOfShortedFilmsSlope
